import Mathlib

/-!
# Pearson coefficients from the skewness and kurtosis of an ion depth profile

The depth density f(t) of implanted ions, with t the depth measured from the mean depth, is normalised and obeys Pearson's equation df/dt = (t − a) f / (b₀ + b₁t + b₂t²). Its second, third and fourth central moments are s², g s³ and k s⁴, so g is the skewness and k the kurtosis (3 for a Gaussian). The moment equations give b₁ = a = −s g (k + 3)/A, b₀ = −s²(4k − 3g²)/A and b₂ = −B/A, where A = 10k − 12g² − 18 and B = 2k − 3g² − 6. The theorems with g take it as positive. The last theorem concerns an example density y² exp(−y)/2 in dimensionless depth, where y = t + 3 > 0 is the distance from the shallow end of the density.
-/

open Real

namespace PearsonCoefficientsFromTheSkewnessAnd

/-- The combination A − 5B of the two coefficient expressions equals 3g² + 12, whatever the kurtosis. -/
theorem a_sub_five_b_eq_three_skewness_sq_add_twelve (g k A B : ℝ) (hg : 0 < g) (hk : 0 < k) (eA : A = 10 * k - 12 * g ^ 2 - 18)
    (eB : B = 2 * k - 3 * g ^ 2 - 6) :
    A - 5 * B = 3 * g ^ 2 + 12 := by
  subst eB eA
  ring

/-- The expression 4(4k − 3g²)B − g²(k + 3)², which is 4b₀b₂ − b₁² multiplied by A²/s², is written out as a polynomial in the kurtosis k. -/
theorem scaled_neg_discriminant_eq_quadratic_in_kurtosis (g k B : ℝ) (hg : 0 < g) (hk : 0 < k) (eB : B = 2 * k - 3 * g ^ 2 - 6) :
    4 * (4 * k - 3 * g ^ 2) * B - g ^ 2 * (k + 3) ^ 2 = (32 - g ^ 2) * k ^ 2 - (78 * g ^ 2 + 96) * k + 36 * g ^ 4 + 63 * g ^ 2 := by
  subst eB
  ring

/-- A quarter of the discriminant of (32 − g²)k² − (78g² + 96)k + 36g⁴ + 63g², taken as a polynomial in k, equals 36(g² + 4)³. -/
theorem quarter_discriminant_in_kurtosis_eq (g : ℝ) (hg : 0 < g) :
    (39 * g ^ 2 + 48) ^ 2 - (32 - g ^ 2) * (36 * g ^ 4 + 63 * g ^ 2) = 36 * (g ^ 2 + 4) ^ 3 := by
  ring

/-- The derivative of the logarithm of y² exp(−y)/2 with respect to y is (t + 1)/(−3 − t) with t = y − 3. This is the Pearson form with a = b₁ = −1, b₀ = −3 and b₂ = 0. -/
theorem log_deriv_example_density_eq_pearson_ratio (y : ℝ) (hy : 0 < y) (hne : (-3) - (y - 3) ≠ 0) :
    deriv (fun y ↦ log (y ^ 2 * exp (-y) / 2)) y = (y - 3 + 1) / ((-3) - (y - 3)) := by
  have hder : HasDerivAt (fun y ↦ log (y ^ 2 * exp (-y) / 2)) _ y :=
    ((((hasDerivAt_id' _).fun_pow 2).fun_mul (hasDerivAt_id' _).fun_neg.exp).div_const 2).log (by positivity)
  rw [hder.deriv]
  field_simp
  ring

end PearsonCoefficientsFromTheSkewnessAnd
